import Mathlib

/-!
# Free Rashba gas: Fermi sea and spin susceptibility

Noninteracting electrons of mass Ms move in a plane at zero temperature, with Rashba coupling strength al; hb is ħ. Magnetic fields couple only to spin. At zero field, wave number k has energies hb²k²/(2Ms) ± al·k. Define kR = Ms·al/hb² and ER = hb²kR²/(2Ms). The wave number Kk parametrizes the Fermi energy, EF = hb²(Kk²−kR²)/(2Ms). Both branches are occupied for Kk>kR, only the lower for Kk<kR. D₀ = Ms/(π·hb²) is the density of states without Rashba coupling. y is the areal density divided by the critical density kR²/π; for y<1 the in-plane spin susceptibility is (y+1/y)/2 times the Pauli value. In a perpendicular field of Zeeman energy b, the energies are (u²−b²)/(4ER) ± u, where u = √(al²k²+b²). With Ws = √(4ER²+4ER·EF+b²), the Fermi circles lie at u = Ws∓2ER when both branches are occupied.
-/

open Real

namespace FreeRashbaGasFermiSeaAnd

/-- At zero field, the lower-branch energy hb²k²/(2Ms) − al·k equals hb²(k − kR)²/(2Ms) − al·kR/2, with kR = Ms·al/hb². -/
theorem lower_branch_energy_completed_square (k al Ms hb : ℝ) (hk : 0 < k) (hal : 0 < al) (hMs : 0 < Ms) (hhb : 0 < hb) :
    hb ^ 2 * k ^ 2 / (2 * Ms) - al * k = hb ^ 2 * (k - Ms * al / hb ^ 2) ^ 2 / (2 * Ms) - al * (Ms * al / hb ^ 2) / 2 := by
  field_simp
  ring

/-- The zero-field density with both branches occupied, (Kk² + kR²)/(2π), equals D₀(EF + 2ER). -/
theorem two_branch_density_in_terms_of_fermi_energy (kR Kk Ms hb : ℝ) (hkR : 0 < kR) (hKk : 0 < Kk) (hMs : 0 < Ms) (hhb : 0 < hb) :
    (Kk ^ 2 + kR ^ 2) / (2 * π) = Ms / (π * hb ^ 2) * (hb ^ 2 * (Kk ^ 2 - kR ^ 2) / (2 * Ms) + 2 * hb ^ 2 * kR ^ 2 / (2 * Ms)) := by
  field_simp
  ring

/-- With only the lower branch occupied, the density is kR·Kk/π. Its derivative with respect to Kk, divided by the nonzero derivative of the Fermi energy with respect to Kk, equals D₀·kR/Kk. -/
theorem density_of_states_below_critical_density (kR Kk Ms hb : ℝ) (hkR : 0 < kR) (hKk : 0 < Kk) (hMs : 0 < Ms) (hhb : 0 < hb)
    (hne : deriv (fun Kk ↦ hb ^ 2 * (Kk ^ 2 - kR ^ 2) / (2 * Ms)) Kk ≠ 0) :
    deriv (fun Kk ↦ kR * Kk / π) Kk / deriv (fun Kk ↦ hb ^ 2 * (Kk ^ 2 - kR ^ 2) / (2 * Ms)) Kk = Ms / (π * hb ^ 2) * kR / Kk := by
  have hder1 : HasDerivAt (fun Kk ↦ kR * Kk / π) _ Kk :=
    ((hasDerivAt_id' _).const_mul kR).div_const π
  have hder2 : HasDerivAt (fun Kk ↦ hb ^ 2 * (Kk ^ 2 - kR ^ 2) / (2 * Ms)) _ Kk :=
    ((((hasDerivAt_id' _).fun_pow 2).sub_const (kR ^ 2)).const_mul (hb ^ 2)).div_const (2 * Ms)
  rw [hder1.deriv, hder2.deriv]
  field_simp
  ring

/-- In units of the Pauli susceptibility, the in-plane susceptibility below the critical density, (y + 1/y)/2, exceeds 1 by (1 − y)²/(2y). -/
theorem in_plane_susceptibility_excess_over_pauli (y : ℝ) (hy : 0 < y) :
    (y + 1 / y) / 2 - 1 = (1 - y) ^ 2 / (2 * y) := by
  field_simp
  ring

/-- In a perpendicular field, the lower-branch energy measured from the Fermi energy, (u² − b²)/(4ER) − u − EF, equals [(u − 2ER)² − (4ER² + 4ER·EF + b²)]/(4ER). -/
theorem lower_branch_energy_in_field_completed_square (ER u b EF : ℝ) (hER : 0 < ER) (hu : 0 < u) (hb : 0 < b) :
    (u ^ 2 - b ^ 2) / (4 * ER) - u - EF = ((u - 2 * ER) ^ 2 - (4 * ER ^ 2 + 4 * ER * EF + b ^ 2)) / (4 * ER) := by
  field_simp
  ring

/-- With both branches occupied in a perpendicular field, the density divided by D₀, [(Ws − 2ER)² + (Ws + 2ER)² − 2b²]/(8ER), equals the Fermi energy (Ws² − 4ER² − b²)/(4ER) plus 2ER. -/
theorem two_branch_density_in_perpendicular_field (ER b Ws : ℝ) (hER : 0 < ER) (hb : 0 < b) (hWs : 0 < Ws) :
    ((Ws - 2 * ER) ^ 2 + (Ws + 2 * ER) ^ 2 - 2 * b ^ 2) / (8 * ER) = (Ws ^ 2 - 4 * ER ^ 2 - b ^ 2) / (4 * ER) + 2 * ER := by
  field_simp
  ring

end FreeRashbaGasFermiSeaAnd
